import Mathlib

/-!
# Image of a narrow clear line with a weak assist line: point spread and centre intensity

A thin mask carries two ideal clear lines, a main line and an assist at distance d (referred to the wafer). An aberration-free, in-focus lens of numerical aperture NA images them in scalar light of wavelength λ. The source consists of two mutually incoherent points of equal power at spatial frequencies ±σ·NA/λ.

In the theorems, u = 2π·NA·d/λ > 0 is the reduced assist distance, and ep > 0 is the assist's amplitude strength ε relative to the main line. The amplitude point spread is h(u) = sin u / u. Adding the two lines' amplitudes for each source point and then averaging the intensities gives the intensity at the centre of the main line's image, divided by its value without the assist:

I = 1 + 2ε·cos(σu)·h(u) + ε²·h(u)².

This expression is taken as given. The factor cos (0 * u) is cos(σu) at σ = 0.
-/

open Real

namespace ImageOfANarrowClearLine

/-- For u > 0, the derivative of the amplitude point spread h(u) = sin u / u with respect to u is (u·cos u − sin u) / u². -/
theorem deriv_amplitude_point_spread (u : ℝ) (hu : 0 < u) :
    deriv (fun u ↦ sin u / u) u = (u * cos u - sin u) / u ^ 2 := by
  have hder : HasDerivAt (fun u ↦ sin u / u) _ u :=
    (hasDerivAt_id' _).sin.fun_div (hasDerivAt_id' _) (by positivity)
  rw [hder.deriv]
  ring

/-- For illumination by a single plane wave (σ = 0), the expression for the relative centre intensity, 1 + 2ε·cos(σu)·h(u) + ε²·h(u)², equals (1 + ε·h(u))². -/
theorem centre_intensity_is_perfect_square_at_sigma_zero (u ep : ℝ) (hu : 0 < u) (hep : 0 < ep) :
    1 + 2 * ep * cos (0 * u) * sin u / u + ep ^ 2 * (sin u / u) ^ 2 = (1 + ep * sin u / u) ^ 2 := by
  simp
  ring

end ImageOfANarrowClearLine
